import Mathlib

/-!
# Mean-field pairing in an isolated flat band: gap equation and zero-temperature pair field

Electrons of opposite spin attract on site with energy −U in an isolated, time-reversal-symmetric flat band, which has equal average weight n_φ on 1/n_φ orbitals. Pairing is treated in mean field with a uniform pair field Δ.

In the theorems, s is Δ², xi is the Hartree-shifted band energy measured from the chemical potential, Tt is the thermal energy k_BT, w is U·n_φ, and nn is the number of electrons per cell and spin. The quasiparticle energy is E = √(xi² + s).

The grand potential per cell contains the term −f(s), with f(s) = 2·Tt·ln[2 cosh(E/(2·Tt))]. For Δ ≠ 0, stationarity gives the gap equation f′(s) = 1/w, where the derivative is taken with respect to s, and xi = w(1/2 − nn). At zero temperature the gap equation gives E = w/2. These relations are taken as given.
-/

open Real

namespace MeanFieldPairingInAnIsolated

/-- For positive s, xi and Tt, the derivative of f(s) = 2·Tt·ln[2 cosh(E/(2·Tt))] with respect to the squared pair field s is tanh(E/(2·Tt))/(2E), where E = √(xi² + s). -/
theorem deriv_quasiparticle_term_eq_tanh_div_two_energy (s xi Tt : ℝ) (hs : 0 < s) (hxi : 0 < xi) (hTt : 0 < Tt) :
    deriv (fun s ↦ 2 * Tt * log (2 * cosh (√(xi ^ 2 + s) / (2 * Tt)))) s = tanh (√(xi ^ 2 + s) / (2 * Tt)) / (2 * √(xi ^ 2 + s)) := by
  have hder : HasDerivAt (fun s ↦ 2 * Tt * log (2 * cosh (√(xi ^ 2 + s) / (2 * Tt)))) _ s :=
    ((((((hasDerivAt_id' _).const_add (xi ^ 2)).sqrt (by positivity)).div_const (2 * Tt)).cosh.const_mul 2).log (by positivity)).const_mul (2 * Tt)
  rw [hder.deriv]
  rw [Real.tanh_eq_sinh_div_cosh]
  field_simp

/-- With the zero-temperature quasiparticle energy E = w/2 and the band energy xi = w(1/2 − nn) inserted, the squared pair field E² − xi² equals w²·nn·(1 − nn). -/
theorem zero_temperature_pair_field_sq_eq_filling_product (w nn : ℝ) (hw : 0 < w) (hnn : 0 < nn) :
    (w / 2) ^ 2 - (w * (1 / 2 - nn)) ^ 2 = w ^ 2 * nn * (1 - nn) := by
  ring

end MeanFieldPairingInAnIsolated
